import Mathlib

/-!
# Positronium at order mα⁴: kinetic, orbital-current and spin terms

Positronium's order-mα⁴ shifts are expectation values of the Breit Hamiltonian in Coulomb states ψ (ħ=c=1). Symbols: ms, electron mass m; al, fine-structure constant α; n and l, principal and orbital quantum numbers; aB = 2/(mα), Bohr radius; Ec = −mα²/(4n²), Coulomb energy; Cs = mα⁴/(2n³), energy unit; r1 = ⟨1/r⟩; r2 = ⟨1/r²⟩; Iint = ∫|∇ψ|²/r d³r; Lam, its angular-derivative part. dl replaces the Kronecker delta δ(l,0). The theorems treat n, l and dl as independent positive reals and assume the formulas for these averages and integrals.

For triplets, with λ the eigenvalue of L·S, the tensor operator 3(S·r̂)²−S² has the assumed average t = −[6λ²+3λ−4l(l+1)]/[(2l−1)(2l+3)]. tP, tZ, tM are t for total angular momentum j = l+1, l, l−1 respectively. eZ is the spin–orbit plus tensor shift for j = l, in units of Cs.
-/

open Real

namespace PositroniumAtOrderMKineticOrbital

/-- With the Coulomb values of Ec, ⟨1/r⟩ and ⟨1/r²⟩, the relativistic kinetic correction −[Ec² + 2·Ec·α⟨1/r⟩ + α²⟨1/r²⟩]/(4m) equals Cs·[3/(32n) − 1/(4(2l+1))] for l > 0. -/
theorem kinetic_shift_closed_form (l n ms al Cs Ec aB r1 r2 : ℝ) (hl : 0 < l) (hn : 0 < n) (hms : 0 < ms) (hal : 0 < al)
    (eCs : Cs = ms * al ^ 4 / (2 * n ^ 3)) (eEc : Ec = (-ms) * al ^ 2 / (4 * n ^ 2))
    (eaB : aB = 2 / (ms * al)) (er1 : r1 = 1 / (aB * n ^ 2))
    (er2 : r2 = 2 / (aB ^ 2 * n ^ 3 * (2 * l + 1))) :
    (-(Ec ^ 2 + 2 * Ec * al * r1 + al ^ 2 * r2)) / (4 * ms) = Cs * (3 / (32 * n) - 1 / (4 * (2 * l + 1))) := by
  subst er2 er1 eaB eEc eCs
  field_simp
  ring

/-- For positive l and dl, inserting the Coulomb values into Iint = −2·dl/(aB³n³) + m·Ec·⟨1/r⟩ + mα⟨1/r²⟩ gives Iint = [−2·dl − 1/n + 4/(2l+1)]/(aB³n³). -/
theorem gradient_integral_closed_form (l n ms al dl Ec aB r1 r2 Iint : ℝ) (hl : 0 < l) (hn : 0 < n) (hms : 0 < ms)
    (hal : 0 < al) (hdl : 0 < dl) (eEc : Ec = (-ms) * al ^ 2 / (4 * n ^ 2))
    (eaB : aB = 2 / (ms * al)) (er1 : r1 = 1 / (aB * n ^ 2))
    (er2 : r2 = 2 / (aB ^ 2 * n ^ 3 * (2 * l + 1)))
    (eIint : Iint = (-2) * dl / (aB ^ 3 * n ^ 3) + ms * Ec * r1 + ms * al * r2) :
    Iint = ((-2) * dl - 1 / n + 4 / (2 * l + 1)) / (aB ^ 3 * n ^ 3) := by
  subst eIint er2 er1 eaB eEc
  field_simp
  ring

/-- For positive l and dl, and with the assumed formulas for Iint and Lam, the orbital-current expression −α(2·Iint − Lam)/(2m²) equals Cs·[1/(4n) − 3/(4(2l+1)) + dl/4]. -/
theorem orbital_current_shift_closed_form (l n ms al dl Cs Ec aB r1 r2 Iint Lam : ℝ) (hl : 0 < l) (hn : 0 < n) (hms : 0 < ms)
    (hal : 0 < al) (hdl : 0 < dl) (eCs : Cs = ms * al ^ 4 / (2 * n ^ 3))
    (eEc : Ec = (-ms) * al ^ 2 / (4 * n ^ 2)) (eaB : aB = 2 / (ms * al))
    (er1 : r1 = 1 / (aB * n ^ 2)) (er2 : r2 = 2 / (aB ^ 2 * n ^ 3 * (2 * l + 1)))
    (eIint : Iint = (-2) * dl / (aB ^ 3 * n ^ 3) + ms * Ec * r1 + ms * al * r2)
    (eLam : Lam = 2 / (aB ^ 3 * n ^ 3) * (1 / (2 * l + 1) - dl)) :
    (-al) / (2 * ms ^ 2) * (2 * Iint - Lam) = Cs * (1 / (4 * n) - 3 / (4 * (2 * l + 1)) + dl / 4) := by
  subst eLam eIint er2 er1 eaB eEc eCs
  field_simp
  ring

/-- For the triplet with j = l+1, where λ = l, the formula for the tensor average reduces to −l/(2l+3). -/
theorem tensor_average_j_eq_l_plus_one (l tP : ℝ) (hl : 0 < l) (hne : (2 * l - 1) * (2 * l + 3) ≠ 0)
    (etP : tP = (-(6 * l ^ 2 + 3 * l - 4 * l * (l + 1))) / ((2 * l - 1) * (2 * l + 3))) :
    tP = (-l) / (2 * l + 3) := by
  subst etP
  grind

/-- For the triplet with j = l, where λ = −1, the formula for the tensor average reduces to 1. -/
theorem tensor_average_j_eq_l (l tZ : ℝ) (hl : 0 < l) (hne : (2 * l - 1) * (2 * l + 3) ≠ 0)
    (etZ : tZ = (-(6 - 3 - 4 * l * (l + 1))) / ((2 * l - 1) * (2 * l + 3))) :
    tZ = 1 := by
  subst etZ
  grind

/-- For the triplet with j = l−1, where λ = −(l+1), the formula for the tensor average reduces to −(l+1)/(2l−1). -/
theorem tensor_average_j_eq_l_minus_one (l tM : ℝ) (hl : 0 < l) (hne : (2 * l - 1) * (2 * l + 3) ≠ 0) (hne1 : 2 * l - 1 ≠ 0)
    (etM : tM = (-(6 * (l + 1) ^ 2 - 3 * (l + 1) - 4 * l * (l + 1))) / ((2 * l - 1) * (2 * l + 3))) :
    tM = (-(l + 1)) / (2 * l - 1) := by
  subst etM
  field_simp
  ring

/-- For the triplet with j = l > 0, where λ = −1, the spin–orbit plus tensor shift in units of Cs, (3λ + tZ)/[4l(l+1)(2l+1)], equals eZ = −1/[2l(l+1)(2l+1)]. -/
theorem spin_orbit_plus_tensor_shift_j_eq_l (l eZ tZ : ℝ) (hl : 0 < l) (hne : (2 * l - 1) * (2 * l + 3) ≠ 0)
    (eeZ : eZ = (-1) / (2 * (2 * l + 1) * l * (l + 1)))
    (etZ : tZ = (-(6 - 3 - 4 * l * (l + 1))) / ((2 * l - 1) * (2 * l + 3))) :
    ((-3) + tZ) / (4 * l * (l + 1) * (2 * l + 1)) = eZ := by
  subst etZ eeZ
  grind

end PositroniumAtOrderMKineticOrbital
